import Mathlib

/-!
# Strain relaxation of a misfitting film by dislocations

A uniform, isotropic elastic film of thickness hs and misfit strain fs lies on a substrate. Two equal, perpendicular arrays of misfit dislocations relieve the strain x in both in-plane directions. Ms is the biaxial modulus, Gs the shear modulus, ns Poisson's ratio and Ts the dislocation line energy per unit length, independent of x. The Burgers vector component in the interface and perpendicular to the line is bs in the two energy theorems and b1 in the equilibrium strain; otherwise bs is the Burgers vector length. cs is the squared cosine of the angle between Burgers vector and line. The relief is assumed to grow at the rate K (q − x)² (x + s), with rate constant K, equilibrium relief q and source term s. Only in the partial fractions is s the sum of equilibrium relief and source term, and u the relief still missing.
-/

open Real

namespace StrainRelaxationOfAMisfittingFilm

/-- The film energy per unit area, elastic energy plus dislocation line energy, equals a square in the difference between equilibrium relief and current relief, plus terms independent of the current relief. The equilibrium relief is here fs − Ts / (Ms hs bs). -/
theorem film_energy_completed_square (x Ms hs bs Ts fs : ℝ) (hx : 0 < x) (hMs : 0 < Ms) (hhs : 0 < hs) (hbs : 0 < bs)
    (hTs : 0 < Ts) (hfs : 0 < fs) :
    Ms * hs * (fs - x) ^ 2 + 2 * x * Ts / bs = Ms * hs * ((fs - Ts / (Ms * hs * bs) - x) ^ 2 + fs ^ 2 - (fs - Ts / (Ms * hs * bs)) ^ 2) := by
  field_simp
  ring

/-- Minus the derivative of the film energy per unit area with respect to the relief, divided by twice the thickness, equals the excess stress: the biaxial modulus times the difference between equilibrium relief and current relief. -/
theorem excess_stress_from_energy_derivative (x Ms hs bs Ts fs : ℝ) (hx : 0 < x) (hMs : 0 < Ms) (hhs : 0 < hs) (hbs : 0 < bs)
    (hTs : 0 < Ts) (hfs : 0 < fs) :
    (-deriv (fun x ↦ Ms * hs * (fs - x) ^ 2 + 2 * x * Ts / bs) x) / (2 * hs) = Ms * (fs - Ts / (Ms * hs * bs) - x) := by
  have hder : HasDerivAt (fun x ↦ Ms * hs * (fs - x) ^ 2 + 2 * x * Ts / bs) _ x :=
    ((((hasDerivAt_id' _).const_sub fs).fun_pow 2).const_mul (Ms * hs)).fun_add ((((hasDerivAt_id' _).const_mul 2).mul_const Ts).div_const bs)
  rw [hder.deriv]
  field_simp
  ring

/-- With the isotropic logarithmic line energy and the biaxial modulus written through shear modulus and Poisson's ratio, the shear modulus cancels from the equilibrium strain, which takes the stated form. -/
theorem equilibrium_strain_from_isotropic_line_energy (hs bs Gs ns cs b1 : ℝ) (hhs : 0 < hs) (hbs : 0 < bs) (hGs : 0 < Gs) (hns : 0 < ns)
    (hcs : 0 < cs) (hb1 : 0 < b1) (hne : 2 * Gs * (1 + ns) / (1 - ns) * b1 * hs ≠ 0)
    (hne1 : 4 * π * (1 - ns) ≠ 0) (hne2 : 1 - ns ≠ 0) :
    Gs * bs ^ 2 * (1 - ns * cs) / (4 * π * (1 - ns)) * (log (hs / bs) + 1) / (2 * Gs * (1 + ns) / (1 - ns) * b1 * hs) = bs ^ 2 * (1 - ns * cs) / (8 * π * (1 + ns) * b1 * hs) * (log (hs / bs) + 1) := by
  field_simp
  ring

/-- The reciprocal of the relaxation rate divided by K, written in terms of the missing relief u, splits into three partial fractions. -/
theorem inverse_rate_partial_fractions (s u : ℝ) (hs : 0 < s) (hu : 0 < u) (hne : u ^ 2 * (s - u) ≠ 0)
    (hne1 : s ^ 2 * (s - u) ≠ 0) :
    1 / (u ^ 2 * (s - u)) = 1 / (s * u ^ 2) + 1 / (s ^ 2 * u) + 1 / (s ^ 2 * (s - u)) := by
  grind

/-- The derivative of the closed expression for K times the time, taken with respect to the relief, is the reciprocal of (q − x)² (x + s). -/
theorem deriv_relaxation_time_eq_inverse_rate (x q s : ℝ) (hx : 0 < x) (hq : 0 < q) (hs : 0 < s) (hne : s * (q - x) ≠ 0)
    (hne1 : q - x ≠ 0) (hne2 : (q - x) ^ 2 * (x + s) ≠ 0) :
    deriv (fun x ↦ log ((x + s) * q / (s * (q - x))) / (q + s) ^ 2 + (1 / (q - x) - 1 / q) / (q + s)) x = 1 / ((q - x) ^ 2 * (x + s)) := by
  have hder : HasDerivAt (fun x ↦ log ((x + s) * q / (s * (q - x))) / (q + s) ^ 2 + (1 / (q - x) - 1 / q) / (q + s)) _ x :=
    ((((((hasDerivAt_id' _).add_const s).mul_const q).fun_div (((hasDerivAt_id' _).const_sub q).const_mul s) hne).log (by positivity)).div_const ((q + s) ^ 2)).fun_add ((((hasDerivAt_const _ 1).fun_div ((hasDerivAt_id' _).const_sub q) hne1).sub_const (1 / q)).div_const (q + s))
  rw [hder.deriv]
  field_simp
  ring

/-- For the ratio (x + s) / (q − x), the derivative with respect to the relief times the relaxation rate divided by K equals (q + s)(x + s). -/
theorem relief_ratio_rate (x q s : ℝ) (hx : 0 < x) (hq : 0 < q) (hs : 0 < s) (hne : q - x ≠ 0) :
    deriv (fun x ↦ (x + s) / (q - x)) x * (q - x) ^ 2 * (x + s) = (q + s) * (x + s) := by
  have hder : HasDerivAt (fun x ↦ (x + s) / (q - x)) _ x :=
    ((hasDerivAt_id' _).add_const s).fun_div ((hasDerivAt_id' _).const_sub q) hne
  rw [hder.deriv]
  field_simp
  ring

/-- The derivative of the relaxation rate divided by K, taken with respect to the relief, factors into (q − x)(q − 2s − 3x). -/
theorem deriv_relaxation_rate_wrt_relief (x q s : ℝ) (hx : 0 < x) (hq : 0 < q) (hs : 0 < s) :
    deriv (fun x ↦ (q - x) ^ 2 * (x + s)) x = (q - x) * (q - 2 * s - 3 * x) := by
  have hder : HasDerivAt (fun x ↦ (q - x) ^ 2 * (x + s)) _ x :=
    (((hasDerivAt_id' _).const_sub q).fun_pow 2).fun_mul ((hasDerivAt_id' _).add_const s)
  rw [hder.deriv]
  ring

/-- At the relief (q − 2s) / 3, the relaxation rate divided by K equals 4(q + s)³ / 27. -/
theorem relaxation_rate_at_stationary_relief (q s : ℝ) (hq : 0 < q) (hs : 0 < s) :
    (q - (q - 2 * s) / 3) ^ 2 * ((q - 2 * s) / 3 + s) = 4 * (q + s) ^ 3 / 27 := by
  ring

/-- The thickness-dependent factor of the equilibrium strain, (ln(hs / bs) + 1) / hs, has the derivative −ln(hs / bs) / hs² with respect to the film thickness. -/
theorem deriv_equilibrium_strain_thickness_factor (hs bs : ℝ) (hhs : 0 < hs) (hbs : 0 < bs) :
    deriv (fun hs ↦ (log (hs / bs) + 1) / hs) hs = (-log (hs / bs)) / hs ^ 2 := by
  have hder : HasDerivAt (fun hs ↦ (log (hs / bs) + 1) / hs) _ hs :=
    ((((hasDerivAt_id' _).div_const bs).log (by positivity)).add_const 1).fun_div (hasDerivAt_id' _) (by positivity)
  rw [hder.deriv]
  field_simp
  ring

end StrainRelaxationOfAMisfittingFilm
